import Mathlib

/-!
# Fault-pair moments in an equal mixture of two memory macro populations

A memory macro has W words of n bits, plus a fixed number of spare words. Within a macro, bits are faulty independently. Half of the macros have bit fault probability p(1 + s) and half have p(1 − s), so s is the relative deviation from the average p, with 0 < s < 1. Let X count the pairs of faulty bits sharing a word, and let v = Wn(n − 1)p²/2. In the rare-fault limit (p → 0 and W → ∞ with n and v fixed), X is Poisson in each half, with mean v(1 + s)² or v(1 − s)². For the pooled population, S₁ = E[X] then tends to the average of these two means, and 2S₂ = E[X(X − 1)] to the average of their squares. The theorems evaluate these limiting expressions algebraically for positive v and s.
-/

open Real

namespace FaultPairMomentsInAnEqual

/-- The average of the two mean numbers of fault pairs, v(1 + s)² and v(1 − s)², equals v(1 + s²). -/
theorem pooled_mean_of_fault_pairs (v s : ℝ) (hv : 0 < v) (hs : 0 < s) :
    (v * (1 + s) ^ 2 + v * (1 - s) ^ 2) / 2 = v * (1 + s ^ 2) := by
  ring

/-- The average of the squares of the two means v(1 + s)² and v(1 − s)², minus the square of their average, equals 4s²v². This is the limiting expression for 2S₂ − S₁² in the pooled population. -/
theorem pooled_second_factorial_moment_minus_squared_mean (v s : ℝ) (hv : 0 < v) (hs : 0 < s) :
    ((v * (1 + s) ^ 2) ^ 2 + (v * (1 - s) ^ 2) ^ 2) / 2 - ((v * (1 + s) ^ 2 + v * (1 - s) ^ 2) / 2) ^ 2 = 4 * s ^ 2 * v ^ 2 := by
  ring

end FaultPairMomentsInAnEqual
